import Mathlib

/-!
# Hole density slopes at the edges of a uniform transistor base

Holes diffuse through the n-type base of a pnp transistor, from the emitter edge to the collector edge. The base has fixed width W and uniform hole diffusivity D. Injection is low, and no holes recombine or are generated. The hole density is zero at the collector edge and grows as exp(st) at the emitter edge, with constant s > 0. The density in the base, growing at the same rate, is then sinh(z(1 − u))/sinh z times its value at the emitter edge. Here u = x/W is the distance x from the emitter edge divided by the base width, and z = W√(s/D). The negative derivative of this density ratio with respect to u is the hole current towards the collector, in units of qADp_E/W, where q is the elementary charge, A the cross-section and p_E the instantaneous density at the emitter edge.
-/

open Real

namespace HoleDensitySlopesAtTheEdges

/-- At the emitter edge, u = 0, the negative slope of the hole density ratio with respect to u is z cosh z / sinh z. -/
theorem neg_density_slope_at_emitter_edge (z : ℝ) (hz : 0 < z) :
    -deriv (fun u ↦ sinh (z * (1 - u)) / sinh z) 0 = z * cosh z / sinh z := by
  have hder : HasDerivAt (fun u ↦ sinh (z * (1 - u)) / sinh z) _ 0 :=
    (((hasDerivAt_id' _).const_sub 1).const_mul z).sinh.div_const (sinh z)
  rw [hder.deriv]
  ring

/-- At the collector edge, u = 1, the negative slope of the hole density ratio with respect to u is z / sinh z. -/
theorem neg_density_slope_at_collector_edge (z : ℝ) (hz : 0 < z) :
    -deriv (fun u ↦ sinh (z * (1 - u)) / sinh z) 1 = z / sinh z := by
  have hder : HasDerivAt (fun u ↦ sinh (z * (1 - u)) / sinh z) _ 1 :=
    (((hasDerivAt_id' _).const_sub 1).const_mul z).sinh.div_const (sinh z)
  rw [hder.deriv]
  simp
  ring

end HoleDensitySlopesAtTheEdges
